import Mathlib

/-!
# Ray map, Fresnel path terms and run-out in shadow printing

An extended light source casts the shadow of a thin mask onto a wafer. The source, mask and wafer planes are parallel; Dm is the distance from source to mask and gp the gap from mask to wafer. Along one transverse axis, xs, xm and xw are the coordinates of a point on the source, the mask and the wafer. In the ray picture light travels in straight lines. In the paraxial (Fresnel) picture, the path from source to mask contributes the quadratic term (xm − xs)²/(2 Dm), and the path from mask to wafer contributes (xw − xm)²/(2 gp). The radius r0 of a mask feature is measured on the mask from the foot of the perpendicular dropped from the source centre. The run-out r0 · gp/Dm is the outward displacement, from mask to wafer, of the ray from the source centre through that feature.
-/

open Real

namespace RayMapFresnelPathTermsAnd

/-- The straight line from the source point xs through the mask point xm meets the wafer plane at the mask coordinate magnified by 1 + gp/Dm, minus the source coordinate scaled by gp/Dm. -/
theorem wafer_coordinate_eq_magnified_mask_sub_scaled_source (xs xm Dm gp : ℝ) (hxs : 0 < xs) (hxm : 0 < xm) (hDm : 0 < Dm) (hgp : 0 < gp) :
    xs + (xm - xs) * (gp + Dm) / Dm = xm * (1 + gp / Dm) - xs * gp / Dm := by
  field_simp
  ring

/-- The sum of the two quadratic path terms equals a squared term in the mask coordinate, centred at (xw + xs · gp/Dm)/(1 + gp/Dm), plus the term (xw − xs)²/(2 (Dm + gp)), which does not contain xm. -/
theorem fresnel_path_terms_complete_square (xs xm xw Dm gp : ℝ) (hxs : 0 < xs) (hxm : 0 < xm) (hxw : 0 < xw) (hDm : 0 < Dm)
    (hgp : 0 < gp) :
    (xm - xs) ^ 2 / (2 * Dm) + (xw - xm) ^ 2 / (2 * gp) = (1 + gp / Dm) / (2 * gp) * (xm - (xw + xs * gp / Dm) / (1 + gp / Dm)) ^ 2 + (xw - xs) ^ 2 / (2 * (Dm + gp)) := by
  field_simp
  ring

/-- At fixed source-to-mask distance Dm and feature radius r0, the derivative of the run-out with respect to the gap gp is r0/Dm. -/
theorem deriv_run_out_wrt_gap (Dm gp r0 : ℝ) (hDm : 0 < Dm) (hgp : 0 < gp) (hr0 : 0 < r0) :
    deriv (fun gp ↦ r0 * gp / Dm) gp = r0 / Dm := by
  have hder : HasDerivAt (fun gp ↦ r0 * gp / Dm) _ gp :=
    ((hasDerivAt_id' _).const_mul r0).div_const Dm
  rw [hder.deriv]
  ring

end RayMapFresnelPathTermsAnd
